import Mathlib

/-!
# Counting bonds in binary covalent networks

A covalent network consists of atoms of two species, A and B. A fraction x of the atoms is A; each A atom has rA bonds and each B atom rB, and rav is the mean number of bonds per atom. Cutting every bond in the middle gives two bond ends, and no end is left dangling. SA and SB are the numbers of ends on A and on B atoms, q is the share of all ends that belongs to A, and nAB is the number of A–B bonds. Each A–A, B–B or A–B bond lowers the energy by EA, EB or EAB, and nothing else contributes to it. In a random network all pairings of the ends are equally likely; for infinitely many atoms, the fraction of A–B bonds is then 2q(1 − q).
-/

open Real

namespace CountingBondsInBinaryCovalentNetworks

/-- With x·rA/rav as the A share of bond ends, the fraction of A–B bonds in a random network equals 2x(1 − x)·rA·rB/rav². -/
theorem random_mixed_bond_fraction_from_composition (x rA rB rav : ℝ) (hx : 0 < x) (hrA : 0 < rA) (hrB : 0 < rB) (hne : rav ≠ 0)
    (hne1 : rav ^ 2 ≠ 0) (erav : rav = x * rA + (1 - x) * rB) :
    2 * (x * rA / rav) * (1 - x * rA / rav) = 2 * x * (1 - x) * rA * rB / rav ^ 2 := by
  subst erav
  field_simp
  ring

/-- The total bond energy equals −(SA·EA + SB·EB)/2 minus nAB times the amount by which EAB exceeds the average of EA and EB. -/
theorem bond_energy_in_terms_of_mixed_bonds (SA SB nAB EA EB EAB : ℝ) (hSA : 0 < SA) (hSB : 0 < SB) (hnAB : 0 < nAB) (hEA : 0 < EA)
    (hEB : 0 < EB) (hEAB : 0 < EAB) :
    (-(SA - nAB)) / 2 * EA - nAB * EAB - (SB - nAB) / 2 * EB = (-(SA * EA + SB * EB)) / 2 - nAB * (EAB - (EA + EB) / 2) := by
  ring

/-- The fraction of A–B bonds in a random network differs from one half by (1 − 2q)²/2. -/
theorem random_mixed_bond_fraction_gap_to_half (q : ℝ) (hq : 0 < q) :
    1 / 2 - 2 * q * (1 - q) = (1 - 2 * q) ^ 2 / 2 := by
  ring

end CountingBondsInBinaryCovalentNetworks
